import Mathlib

/-!
# Switching threshold of a cascode voltage-switch gate

In a cascode voltage-switch gate, an NMOS stack pulls one output of a cross-coupled PMOS pair down from the supply voltage. All transistors obey the square law. The latch flips if the ratio of the stack's equivalent gain factor to that of one PMOS exceeds a required value. This is judged at the switching point, where the second PMOS begins to turn on and the first is in triode operation.

In the two sensitivity theorems, a is the magnitude of the PMOS threshold voltage, b the supply voltage, y the input voltage minus the NMOS threshold, and Rs the required ratio for a saturated stack.

Elsewhere, p is the PMOS threshold magnitude divided by the supply voltage. In the theorem on the triode stack, q = 1 − p, a stands for p(2 − 3p), and r is the actual gain-factor ratio.
-/

open Real

namespace SwitchingThresholdOfACascodeVoltage

/-- The fractional sensitivity of the required gain-factor ratio to the PMOS threshold magnitude, with supply voltage and NMOS overdrive held fixed, is (2b − 6a)/(2b − 3a). -/
theorem sensitivity_of_required_ratio_to_pmos_threshold (a b y Rs : ℝ) (ha : 0 < a) (hb : 0 < b) (hy : 0 < y) (hne : Rs ≠ 0)
    (hne1 : 2 * b - 3 * a ≠ 0) (eRs : Rs = a * (2 * b - 3 * a) / y ^ 2) :
    a * deriv (fun a ↦ a * (2 * b - 3 * a) / y ^ 2) a / Rs = (2 * b - 6 * a) / (2 * b - 3 * a) := by
  subst eRs
  have hder : HasDerivAt (fun a ↦ a * (2 * b - 3 * a) / y ^ 2) _ a :=
    ((hasDerivAt_id' _).fun_mul (((hasDerivAt_id' _).const_mul 3).const_sub (2 * b))).div_const (y ^ 2)
  rw [hder.deriv]
  field_simp
  ring

/-- The fractional sensitivity of the required gain-factor ratio to the supply voltage, with PMOS threshold and NMOS overdrive held fixed, is 2b/(2b − 3a). -/
theorem sensitivity_of_required_ratio_to_supply_voltage (a b y Rs : ℝ) (ha : 0 < a) (hb : 0 < b) (hy : 0 < y) (hne : Rs ≠ 0)
    (hne1 : 2 * b - 3 * a ≠ 0) (eRs : Rs = a * (2 * b - 3 * a) / y ^ 2) :
    b * deriv (fun b ↦ a * (2 * b - 3 * a) / y ^ 2) b / Rs = 2 * b / (2 * b - 3 * a) := by
  subst eRs
  have hder : HasDerivAt (fun b ↦ a * (2 * b - 3 * a) / y ^ 2) _ b :=
    ((((hasDerivAt_id' _).const_mul 2).sub_const (3 * a)).const_mul a).div_const (y ^ 2)
  rw [hder.deriv]
  field_simp

/-- An NMOS overdrive of q/2 + a/(2qr), in units of the supply voltage, satisfies the equation that balances the currents of a triode stack and the PMOS at the switching point. -/
theorem limiting_overdrive_satisfies_triode_current_balance (q a r : ℝ) (hq : 0 < q) (ha : 0 < a) (hr : 0 < r) :
    2 * q * (q / 2 + a / (2 * q * r)) - q ^ 2 = a / r := by
  field_simp
  ring

/-- For an input at the supply voltage and equal NMOS and PMOS threshold magnitudes, the required gain-factor ratio p(2 − 3p)/(1 − p)² equals 1 minus the square of (1 − 2p)/(1 − p). -/
theorem required_ratio_for_full_swing_input_and_equal_thresholds (p : ℝ) (hp : 0 < p) (hne : (1 - p) ^ 2 ≠ 0) (hne1 : 1 - p ≠ 0) :
    p * (2 - 3 * p) / (1 - p) ^ 2 = 1 - ((1 - 2 * p) / (1 - p)) ^ 2 := by
  field_simp
  ring

end SwitchingThresholdOfACascodeVoltage
